import Mathlib

/-!
# Artificial roughness of an etch front in a cell-removal Monte Carlo model

Independent columns of cells of height a receive Poisson-distributed hits at a common constant rate. Each cell is removed at its m-th hit; R counts the hits accumulated on the exposed cell. A column's depth has mean D and standard deviation σ, the rms roughness.

The deviation from the square-root law obeys |σ − √(aD/m)| ≤ a(s²/2 + s)/(s² + 1), with s = √(m − 1). At large depth and fixed m, R becomes uniform, with mean (m − 1)/2 and variance (m² − 1)/12, and σ² − aD/m tends to a²/m² times their sum. These results are taken as given; the theorems prove two algebraic steps that follow them.

In the theorems, x is s = √(m − 1) and q is m, the number of hits per cell; both are treated as positive reals.
-/

open Real

namespace ArtificialRoughnessOfAnEtchFront

/-- In the fraction that bounds the error of the square-root law in units of the cell height, the denominator x² + 1 minus the numerator x²/2 + x equals ((x − 1)² + 1)/2. -/
theorem error_bound_denominator_minus_numerator (x : ℝ) (hx : 0 < x) :
    x ^ 2 + 1 - (x ^ 2 / 2 + x) = ((x - 1) ^ 2 + 1) / 2 := by
  ring

/-- The two contributions to the constant offset of the depth variance in units of a², (q − 1)/(2q²) from the mean of the uniformly distributed left-over hits and (q² − 1)/(12q²) from their variance, add up to (q − 1)(q + 7)/(12q²). -/
theorem depth_variance_offset_closed_form (q : ℝ) (hq : 0 < q) :
    (q - 1) / (2 * q ^ 2) + (q ^ 2 - 1) / (12 * q ^ 2) = (q - 1) * (q + 7) / (12 * q ^ 2) := by
  ring

end ArtificialRoughnessOfAnEtchFront
